import Mathlib

/-!
# Herzberg–Teller coupling and the 0–0 and 0–1 peaks of a Raman excitation profile

Consider resonance Raman scattering by one harmonic mode with frequency ωₖ in both electronic states, dimensionless coordinate q, excited-state displacement Δ, S = Δ²/2, transition moment M₀(1+mq) and level half-width γωₖ. Only the resonant Kramers–Heisenberg–Dirac term is kept. Cs = −m/Δ measures the Herzberg–Teller coupling; w is a positive value of Cs. The peak ratio R is the intensity at the 0–1 resonance divided by that at the 0–0 resonance.

The following formulas are taken as given. For γ → 0, R = [(1−S)(1+Cs−Cs·S)/(1−Cs−Cs·S)]². For small S and |Cs|S, two poles remain: the Raman polarizability, in units of ΔM₀²/(√2·ħωₖ), is F2 = (1−Cs)/z − (1+Cs)/(z+1), and R = 1 + 4Cs/[(1−Cs)²+4Cs²γ²], with narrow-line value R0 = ((1+Cs)/(1−Cs))². Here z is real (damping neglected): it is the detuning (ω₀₀−ω)/ωₖ of the laser frequency ω from the 0–0 frequency ω₀₀.
-/

open Real

namespace HerzbergTellerCouplingAndTheAnd

/-- A positive coupling w ≠ 1 and its reciprocal 1/w give the same narrow-line two-pole peak ratio. -/
theorem two_pole_ratio_invariant_under_reciprocal_coupling (w : ℝ) (hw : 0 < w) (hne : 1 - 1 / w ≠ 0) (hne1 : 1 - w ≠ 0) :
    ((1 + 1 / w) / (1 - 1 / w)) ^ 2 = ((1 + w) / (1 - w)) ^ 2 := by
  grind

/-- For nonzero coupling Cs and positive detuning z, the undamped two-pole amplitude factors as F2 = −2Cs(z − x₀)/(z(z + 1)), where x₀ = 1/(2Cs) − 1/2. -/
theorem two_pole_amplitude_factorization (Cs z F2 : ℝ) (hz : 0 < z) (hne : 2 * Cs ≠ 0)
    (eF2 : F2 = (1 - Cs) / z - (1 + Cs) / (z + 1)) :
    F2 = (-2) * Cs * (z - (1 / (2 * Cs) - 1 / 2)) / (z * (z + 1)) := by
  subst eF2
  grind

/-- For Cs ≠ 0 and Cs ≠ 1, the two-pole peak asymmetry R − 1 at the reduced half-width γ = |1/(2Cs) − 1/2| is half its narrow-line value R0 − 1. -/
theorem linewidth_that_halves_peak_asymmetry (Cs R0 : ℝ) (hne : 1 - Cs ≠ 0)
    (hne1 : (1 - Cs) ^ 2 + 4 * Cs ^ 2 * (1 / (2 * Cs) - 1 / 2) ^ 2 ≠ 0) (hne2 : 2 * Cs ≠ 0)
    (eR0 : R0 = ((1 + Cs) / (1 - Cs)) ^ 2) :
    1 + 4 * Cs / ((1 - Cs) ^ 2 + 4 * Cs ^ 2 * (1 / (2 * Cs) - 1 / 2) ^ 2) - 1 = (R0 - 1) / 2 := by
  subst eR0
  grind

end HerzbergTellerCouplingAndTheAnd
